import Mathlib

/-!
# Zero-order desorption of a trimethylaluminium multilayer

A condensed multilayer of trimethylaluminium on a cooled oxide is heated at a constant rate. Its temperature T is uniform, and desorbed molecules do not return. While the multilayer is present, it is assumed to desorb at the rate n·exp(−a/T), independent of coverage. Here n is the constant prefactor in monolayers per second, and a = E/R is the constant molar desorption energy divided by the gas constant, a temperature. The variable y is the inverse temperature 1/T.

The amount desorbed during heating involves the integral of exp(−a/T) over temperature. With u = a/T as the dimensionless integration variable, the integrand becomes exp(−u)/u², up to the factor a. For a/T ≫ 1, the integral from zero temperature up to T has the leading-order form L = (T²/a)·exp(−a/T).
-/

open Real

namespace ZeroOrderDesorptionOfATrimethylaluminium

/-- The slope of the logarithm of the desorption rate against inverse temperature is −a. -/
theorem deriv_log_rate_wrt_inverse_temperature (a n y : ℝ) (ha : 0 < a) (hn : 0 < n) (hy : 0 < y) :
    deriv (fun y ↦ log (n * exp ((-a) * y))) y = -a := by
  have hder : HasDerivAt (fun y ↦ log (n * exp ((-a) * y))) _ y :=
    (((hasDerivAt_id' _).const_mul (-a)).exp.const_mul n).log (by positivity)
  rw [hder.deriv]
  field_simp

/-- The derivative of the desorption rate n·exp(−a/T) with respect to temperature is the rate itself times a/T². -/
theorem deriv_rate_wrt_temperature (T a n : ℝ) (hT : 0 < T) (ha : 0 < a) (hn : 0 < n) :
    deriv (fun T ↦ n * exp ((-a) / T)) T = n * exp ((-a) / T) * a / T ^ 2 := by
  have hder : HasDerivAt (fun T ↦ n * exp ((-a) / T)) _ T :=
    ((hasDerivAt_const _ (-a)).fun_div (hasDerivAt_id' _) (by positivity)).exp.const_mul n
  rw [hder.deriv]
  ring

/-- The derivative of −exp(−u)/u² with respect to u is the integrand exp(−u)/u² plus 2·exp(−u)/u³. -/
theorem deriv_neg_exp_neg_div_sq (u : ℝ) (hu : 0 < u) :
    deriv (fun u ↦ (-exp (-u)) / u ^ 2) u = exp (-u) / u ^ 2 + 2 * exp (-u) / u ^ 3 := by
  have hder : HasDerivAt (fun u ↦ (-exp (-u)) / u ^ 2) _ u :=
    (hasDerivAt_id' _).fun_neg.exp.fun_neg.fun_div ((hasDerivAt_id' _).fun_pow 2) (by positivity)
  rw [hder.deriv]
  field_simp
  ring

/-- The derivative of ln L with respect to T, multiplied by T, is a/T + 2. -/
theorem log_deriv_leading_order_integral (T a : ℝ) (hT : 0 < T) (ha : 0 < a) :
    deriv (fun T ↦ log (T ^ 2 / a * exp ((-a) / T))) T * T = a / T + 2 := by
  have hder : HasDerivAt (fun T ↦ log (T ^ 2 / a * exp ((-a) / T))) _ T :=
    ((((hasDerivAt_id' _).fun_pow 2).div_const a).fun_mul ((hasDerivAt_const _ (-a)).fun_div (hasDerivAt_id' _) (by positivity)).exp).log (by positivity)
  rw [hder.deriv]
  field_simp
  ring

end ZeroOrderDesorptionOfATrimethylaluminium
